import Mathlib

/-!
# Etch selectivity with a delayed stop-film loss

Cyclic etching removes material from a target film and a stop film, both exposed from the first cycle. Cumulative selectivity is the total thickness removed from the target divided by that removed from the stop film.

In the first theorem the target loses a per cycle; the stop film loses nothing in the first d cycles and b in each later one. N > d is the number of completed cycles.

In the second, X is the target thickness removed so far and q the stop-film thickness removed so far divided by X. In the next cycle the target loses g and the stop film r·g.

In the third, r is instead a number of cycles: the stop-film loss per cycle rises in proportion to the cycle number and reaches its final value in cycle r. x is the number of completed cycles, up to r.
-/

open Real

namespace EtchSelectivityWithADelayedStop

/-- One further cycle after N cycles changes the cumulative selectivity by −a·d / (b·(N − d)·(N + 1 − d)). -/
theorem selectivity_change_in_one_cycle (a b d N : ℝ) (ha : 0 < a) (hb : 0 < b) (hd : 0 < d) (hN : 0 < N)
    (hne : b * (N + 1 - d) ≠ 0) (hne1 : b * (N - d) ≠ 0)
    (hne2 : b * (N - d) * (N + 1 - d) ≠ 0) :
    a * (N + 1) / (b * (N + 1 - d)) - a * N / (b * (N - d)) = (-a) * d / (b * (N - d) * (N + 1 - d)) := by
  grind

/-- The product of the removed target thickness and the difference between r and the removed-thickness ratio (stop film to target) is the same after the cycle as before it, namely X·(r − q). -/
theorem saved_stop_film_loss_conserved (g r q X : ℝ) (hg : 0 < g) (hr : 0 < r) (hq : 0 < q) (hX : 0 < X) :
    (X + g) * (r - (X * q + r * g) / (X + g)) = X * (r - q) := by
  field_simp
  ring

/-- In units of the final loss per cycle, the total stop-film loss x·(x + 1)/(2r) during the ramp minus the straight line x − (r − 1)/2 equals (r − x)·(r − 1 − x)/(2r). -/
theorem ramp_loss_minus_delayed_line (r x : ℝ) (hr : 0 < r) (hx : 0 < x) :
    x * (x + 1) / (2 * r) - (x - (r - 1) / 2) = (r - x) * (r - 1 - x) / (2 * r) := by
  field_simp
  ring

end EtchSelectivityWithADelayedStop
